import Mathlib

/-!
# Orientation-dependent etching: slope dependence of the rate and parabolic pits

A surface of height h is etched along its normal at a rate R depending only on the tilt th, so ∂h/∂t = −R(arctan p)√(1+p²), with slope p and time t. In the model R = a + b sin th + (k/2) sin² th, the constants a, b, k equal R(0), R′(0), R″(0). To second order in the slope, u = h + R(0)t obeys ∂u/∂t = −(g/2)(∂u/∂x)², where g = R(0) + R″(0) > 0 and x is position in a frame moving at velocity R′(0). With vanishingly weak smoothing of corners, u is the minimum over starting points y of u(y,0) + (x−y)²/(2gt). An initially parabolic pit has profile y²/(2·g·tz), the time tz fixing its curvature 1/(g·tz). Two pit bottoms lie at positions ya, yb with levels ma, mb in u; xr is the position of the ridge between them.
-/

open Real

namespace OrientationDependentEtchingSlopeDependenceOf

/-- For the model rate R = a + b sin th + (k/2) sin² th with positive a, b, k, the derivative of the vertical recession rate R(arctan p)√(1+p²) with respect to the slope p at p = 0 equals the derivative of R with respect to the tilt th at th = 0. -/
theorem vertical_rate_slope_derivative_eq_normal_rate_angle_derivative_at_zero (a b k : ℝ) (ha : 0 < a) (hb : 0 < b) (hk : 0 < k) :
    deriv (fun p ↦ (a + b * sin (arctan p) + k * (sin (arctan p)) ^ 2 / 2) * √(1 + p ^ 2)) 0 = deriv (fun th ↦ a + b * sin th + k * (sin th) ^ 2 / 2) 0 := by
  have hder1 : HasDerivAt (fun p ↦ (a + b * sin (arctan p) + k * (sin (arctan p)) ^ 2 / 2) * √(1 + p ^ 2)) _ 0 :=
    ((((hasDerivAt_id' _).arctan.sin.const_mul b).const_add a).fun_add ((((hasDerivAt_id' _).arctan.sin.fun_pow 2).const_mul k).div_const 2)).fun_mul ((((hasDerivAt_id' _).fun_pow 2).const_add 1).sqrt (by positivity))
  have hder2 : HasDerivAt (fun th ↦ a + b * sin th + k * (sin th) ^ 2 / 2) _ 0 :=
    (((hasDerivAt_id' _).sin.const_mul b).const_add a).fun_add ((((hasDerivAt_id' _).sin.fun_pow 2).const_mul k).div_const 2)
  rw [hder1.deriv, hder2.deriv]
  norm_num

/-- For positive g, x, y and t, the parabola u = (x−y)²/(2gt) satisfies ∂u/∂t = −(g/2)(∂u/∂x)². -/
theorem spreading_parabola_solves_quadratic_etch_equation (g x y t : ℝ) (hg : 0 < g) (hx : 0 < x) (hy : 0 < y) (ht : 0 < t) :
    deriv (fun t ↦ (x - y) ^ 2 / (2 * g * t)) t = (-g) * (deriv (fun x ↦ (x - y) ^ 2 / (2 * g * t)) x) ^ 2 / 2 := by
  have hder1 : HasDerivAt (fun t ↦ (x - y) ^ 2 / (2 * g * t)) _ t :=
    (hasDerivAt_const _ ((x - y) ^ 2)).fun_div ((hasDerivAt_id' _).const_mul (2 * g)) (by positivity)
  have hder2 : HasDerivAt (fun x ↦ (x - y) ^ 2 / (2 * g * t)) _ x :=
    (((hasDerivAt_id' _).sub_const y).fun_pow 2).div_const (2 * g * t)
  rw [hder1.deriv, hder2.deriv]
  ring

/-- For positive g, x, t and tz, the sum of the initial pit profile y²/(2·g·tz) and (x−y)²/(2gt), evaluated at y = x·tz/(t+tz), equals the wider parabola x²/(2g(t+tz)). -/
theorem parabolic_pit_envelope_term_eq_time_shifted_parabola (g x t tz : ℝ) (hg : 0 < g) (hx : 0 < x) (ht : 0 < t) (htz : 0 < tz) :
    (x * tz / (t + tz)) ^ 2 / (2 * g * tz) + (x - x * tz / (t + tz)) ^ 2 / (2 * g * t) = x ^ 2 / (2 * g * (t + tz)) := by
  field_simp
  ring

/-- For positive g, t, levels ma, mb and distinct positive positions ya, yb, the pit parabolas ma + (x−ya)²/(2gt) and mb + (x−yb)²/(2gt) have the same height at xr = (ya+yb)/2 + gt(mb−ma)/(yb−ya). -/
theorem pit_parabolas_have_equal_height_at_ridge (g t ya yb ma mb xr : ℝ) (hg : 0 < g) (ht : 0 < t) (hya : 0 < ya) (hyb : 0 < yb)
    (hma : 0 < ma) (hmb : 0 < mb) (hne : yb - ya ≠ 0)
    (exr : xr = (ya + yb) / 2 + g * t * (mb - ma) / (yb - ya)) :
    ma + (xr - ya) ^ 2 / (2 * g * t) = mb + (xr - yb) ^ 2 / (2 * g * t) := by
  subst exr
  field_simp
  ring

end OrientationDependentEtchingSlopeDependenceOf
